import Mathlib

/-!
# Angular factors of the density and the Pauli kinetic energy density in a valence model of water

In a valence model for the electron localisation function of water, oxygen sits at the origin with four tetrahedral sp³ hybrids sharing a radial factor R(r). The protons lie along two hybrids, in the yz plane at z>0. These hybrids form bond orbitals with hydrogen weight ep, whose hydrogen parts vanish for z≤0. The other two are lone pairs, with angular factors t3 and t4.

For z<0, in the unit direction (X,Y,Z) with c=−Z, one spin channel has density R²ν/(4π) and Pauli kinetic energy density R²G/(8πr²). The following expressions are taken as given and appear with values of Y and c inserted:

ν = 4−ep·B,
B = 3Y²+(1−√3·c)²/2,
G = 6−ep·(9/2−3Y²−3c²/2)−ep²·S/(4ν),
S = 36Y²+(3c−√3)²−(6Y²+c(3c−√3))².

Here S is the squared gradient of B on the unit sphere. The symbols th and ph are the polar and azimuthal angles, ux=X and uz=Z.
-/

open Real

namespace AngularFactorsOfTheDensityAnd

/-- On the lone-pair hybrid axes, where Y = 0 and c = 1/√3, the angular factor G of the Pauli kinetic energy density equals 6 − 4·ep. -/
theorem pauli_angular_factor_on_lone_pair_axes (ep : ℝ) (hep : 0 < ep)
    (hne : 4 * (4 - ep * (3 * 0 ^ 2 + (1 - √3 * (1 / √3)) ^ 2 / 2)) ≠ 0) :
    6 - ep * (9 / 2 - 3 * 0 ^ 2 - 3 * (1 / √3) ^ 2 / 2) - ep ^ 2 * (36 * 0 ^ 2 + (3 * (1 / √3) - √3) ^ 2 - (6 * 0 ^ 2 + 1 / √3 * (3 * (1 / √3) - √3)) ^ 2) / (4 * (4 - ep * (3 * 0 ^ 2 + (1 - √3 * (1 / √3)) ^ 2 / 2))) = 6 - 4 * ep := by
  grind

/-- On the rear bisector of the bond angle, where Y = 0 and c = 1, the angular factor ν of the density equals 4 − (2 − √3)·ep. -/
theorem density_angular_factor_on_rear_bisector (ep : ℝ) (hep : 0 < ep) :
    4 - ep * (3 * 0 ^ 2 + (1 - √3 * 1) ^ 2 / 2) = 4 - (2 - √3) * ep := by
  grind

/-- On the rear bisector, where Y = 0 and c = 1, the angular factor G of the Pauli kinetic energy density equals 6 − 3·ep, provided ν is nonzero there. -/
theorem pauli_angular_factor_on_rear_bisector (ep : ℝ) (hep : 0 < ep) (hne : 4 * (4 - ep * (3 * 0 ^ 2 + (1 - √3 * 1) ^ 2 / 2)) ≠ 0) :
    6 - ep * (9 / 2 - 3 * 0 ^ 2 - 3 * 1 ^ 2 / 2) - ep ^ 2 * (36 * 0 ^ 2 + (3 * 1 - √3) ^ 2 - (6 * 0 ^ 2 + 1 * (3 * 1 - √3)) ^ 2) / (4 * (4 - ep * (3 * 0 ^ 2 + (1 - √3 * 1) ^ 2 / 2))) = 6 - 3 * ep := by
  ring

/-- The symmetric mixture (t3 + t4)/√2 of the two lone-pair angular factors equals (1 − √3·uz)/√2, the angular factor of a hybrid pointing along the rear bisector, the negative z axis. -/
theorem symmetric_lone_pair_mixture_is_hybrid_along_rear_bisector (th ph ux uz t3 t4 : ℝ) (hth : 0 < th) (hph : 0 < ph) (eux : ux = sin th * cos ph)
    (euz : uz = cos th) (et3 : t3 = (1 + √6 * ux - √3 * uz) / 2)
    (et4 : t4 = (1 - √6 * ux - √3 * uz) / 2) :
    (t3 + t4) / √2 = (1 - √3 * uz) / √2 := by
  subst et4 et3 euz eux
  ring

end AngularFactorsOfTheDensityAnd
